import Mathlib

/-!
# Current ripple across an electrolyte gap with cathode polarization

An electrolyte of uniform conductivity cond fills the gap between a plane cathode at y = 0 and a plane anode at y = H. The current is steady, and its density, counted positive towards the cathode, is cond times the y-derivative of the potential. The anode supplies a uniform current density plus a ripple J·cos(k·x), where J is the ripple's amplitude, k its wave number and x the position along the planes. The cathode has a linear polarization law with polarization resistance r (resistance times area). The potential ripple, the part of the electrolyte potential that varies along x, is J/(cosh(k·H) + cond·r·k·sinh(k·H)) · (r·cosh(k·y) + sinh(k·y)/(cond·k)) · cos(k·x). The dimensionless symbols are b = cond·r·k and s = k·H.
-/

open Real

namespace CurrentRippleAcrossAnElectrolyteGap

/-- At the anode plane y = H, the conductivity times the y-derivative of the potential ripple equals the supplied current ripple J·cos(k·x). -/
theorem potential_ripple_matches_anode_current (x k H cond r J : ℝ) (hx : 0 < x) (hk : 0 < k) (hH : 0 < H) (hcond : 0 < cond)
    (hr : 0 < r) (hJ : 0 < J) :
    cond * deriv (fun y ↦ J / (cosh (k * H) + cond * r * k * sinh (k * H)) * (r * cosh (k * y) + sinh (k * y) / (cond * k)) * cos (k * x)) H = J * cos (k * x) := by
  have hder : HasDerivAt (fun y ↦ J / (cosh (k * H) + cond * r * k * sinh (k * H)) * (r * cosh (k * y) + sinh (k * y) / (cond * k)) * cos (k * x)) _ H :=
    (((((hasDerivAt_id' _).const_mul k).cosh.const_mul r).fun_add (((hasDerivAt_id' _).const_mul k).sinh.div_const (cond * k))).const_mul (J / (cosh (k * H) + cond * r * k * sinh (k * H)))).mul_const (cos (k * x))
  rw [hder.deriv]
  field_simp
  ring

/-- At the cathode plane y = 0, the potential ripple equals the polarization resistance times the ripple of the current density there. -/
theorem potential_ripple_obeys_cathode_polarization_law (x k H cond r J : ℝ) (hx : 0 < x) (hk : 0 < k) (hH : 0 < H) (hcond : 0 < cond)
    (hr : 0 < r) (hJ : 0 < J) :
    J / (cosh (k * H) + cond * r * k * sinh (k * H)) * (r * cosh (k * 0) + sinh (k * 0) / (cond * k)) * cos (k * x) = r * (cond * deriv (fun y ↦ J / (cosh (k * H) + cond * r * k * sinh (k * H)) * (r * cosh (k * y) + sinh (k * y) / (cond * k)) * cos (k * x)) 0) := by
  have hder : HasDerivAt (fun y ↦ J / (cosh (k * H) + cond * r * k * sinh (k * H)) * (r * cosh (k * y) + sinh (k * y) / (cond * k)) * cos (k * x)) _ 0 :=
    (((((hasDerivAt_id' _).const_mul k).cosh.const_mul r).fun_add (((hasDerivAt_id' _).const_mul k).sinh.div_const (cond * k))).const_mul (J / (cosh (k * H) + cond * r * k * sinh (k * H)))).mul_const (cos (k * x))
  rw [hder.deriv]
  simp only [Real.sinh_eq, Real.cosh_eq, Real.tanh_eq_sinh_div_cosh]
  field_simp
  ring

/-- The denominator cosh s + b·sinh s, by which the ripple amplitude is divided on its way across the gap, equals (1 + b)/2 times exp(s) plus (1 − b)/2 times exp(−s). -/
theorem ripple_reduction_denominator_eq_exponentials (b s : ℝ) (hb : 0 < b) (hs : 0 < s) :
    cosh s + b * sinh s = (1 + b) * exp s / 2 + (1 - b) * exp (-s) / 2 := by
  simp only [Real.sinh_eq, Real.cosh_eq, Real.tanh_eq_sinh_div_cosh]
  field_simp
  ring

end CurrentRippleAcrossAnElectrolyteGap
